import Mathlib

/-!
# Liquid film under an immersion hood: velocity profile and wall stresses

A liquid film lies between a wafer at height z = 0, moving with speed Vw in the +x direction, and a resting hood at z = hg, so hg is the gap. The liquid is Newtonian and incompressible, with constant viscosity et, and does not slip at the walls. The flow is steady and parallel to the walls. For a pressure gradient dp/dx = Gp, the velocity along x is

u(z) = Vw·(1 − z/hg) − Gp·z·(hg − z)/(2·et).

When no liquid crosses the menisci at the film's ends and none is fed in or removed, the net flow vanishes and the gradient is G0 = 6·et·Vw/hg². The velocity at height z is then u0. The theorems take this profile and this gradient as given. Along x, the wafer exerts the force per area −et·du/dz on the liquid, and the hood +et·du/dz, each evaluated at that wall.
-/

open Real

namespace LiquidFilmUnderAnImmersionHood

/-- At the wafer, z = 0, the velocity profile equals the wafer speed Vw, as no slip requires. -/
theorem velocity_at_wafer_eq_wafer_speed (hg Vw et Gp : ℝ) (hhg : 0 < hg) (hVw : 0 < Vw) (het : 0 < et) (hGp : 0 < Gp) :
    Vw * (1 - 0 / hg) - Gp * 0 * (hg - 0) / (2 * et) = Vw := by
  ring

/-- At the hood, z = hg, the velocity profile vanishes, as no slip requires. -/
theorem velocity_at_hood_eq_zero (hg Vw et Gp : ℝ) (hhg : 0 < hg) (hVw : 0 < Vw) (het : 0 < et) (hGp : 0 < Gp) :
    Vw * (1 - hg / hg) - Gp * hg * (hg - hg) / (2 * et) = 0 := by
  field_simp
  ring

/-- With the pressure gradient G0 = 6·et·Vw/hg² of zero net flow, the velocity at height z factorises as u0 = Vw·(1 − z/hg)·(1 − 3·z/hg). -/
theorem zero_net_flow_profile_factorises (z hg Vw et G0 u0 : ℝ) (hz : 0 < z) (hhg : 0 < hg) (hVw : 0 < Vw) (het : 0 < et)
    (eG0 : G0 = 6 * et * Vw / hg ^ 2)
    (eu0 : u0 = Vw * (1 - z / hg) - G0 * z * (hg - z) / (2 * et)) :
    u0 = Vw * (1 - z / hg) * (1 - 3 * z / hg) := by
  subst eu0 eG0
  field_simp
  ring

/-- With the gradient of zero net flow, the velocity at z = 2·hg/3 is −Vw/3: the liquid there moves against the wafer at one third of its speed. -/
theorem backflow_at_two_thirds_gap_is_third_of_wafer_speed (hg Vw et : ℝ) (hhg : 0 < hg) (hVw : 0 < Vw) (het : 0 < et) :
    Vw * (1 - 2 * hg / 3 / hg) - 6 * et * Vw / hg ^ 2 * (2 * hg / 3) * (hg - 2 * hg / 3) / (2 * et) = (-Vw) / 3 := by
  field_simp
  ring

/-- With the gradient of zero net flow, the force per area that the wafer exerts on the liquid, −et·du/dz at z = 0, is 4·et·Vw/hg in the direction of the wafer's motion. -/
theorem wafer_shear_stress_at_zero_net_flow (hg Vw et : ℝ) (hhg : 0 < hg) (hVw : 0 < Vw) (het : 0 < et) :
    (-et) * deriv (fun z ↦ Vw * (1 - z / hg) - 6 * et * Vw / hg ^ 2 * z * (hg - z) / (2 * et)) 0 = 4 * et * Vw / hg := by
  have hder : HasDerivAt (fun z ↦ Vw * (1 - z / hg) - 6 * et * Vw / hg ^ 2 * z * (hg - z) / (2 * et)) _ 0 :=
    ((((hasDerivAt_id' _).div_const hg).const_sub 1).const_mul Vw).fun_sub ((((hasDerivAt_id' _).const_mul (6 * et * Vw / hg ^ 2)).fun_mul ((hasDerivAt_id' _).const_sub hg)).div_const (2 * et))
  rw [hder.deriv]
  field_simp
  ring

/-- With the gradient of zero net flow, the force per area that the hood exerts on the liquid, et·du/dz at z = hg, is 2·et·Vw/hg in the direction of the wafer's motion. -/
theorem hood_shear_stress_at_zero_net_flow (hg Vw et : ℝ) (hhg : 0 < hg) (hVw : 0 < Vw) (het : 0 < et) :
    et * deriv (fun z ↦ Vw * (1 - z / hg) - 6 * et * Vw / hg ^ 2 * z * (hg - z) / (2 * et)) hg = 2 * et * Vw / hg := by
  have hder : HasDerivAt (fun z ↦ Vw * (1 - z / hg) - 6 * et * Vw / hg ^ 2 * z * (hg - z) / (2 * et)) _ hg :=
    ((((hasDerivAt_id' _).div_const hg).const_sub 1).const_mul Vw).fun_sub ((((hasDerivAt_id' _).const_mul (6 * et * Vw / hg ^ 2)).fun_mul ((hasDerivAt_id' _).const_sub hg)).div_const (2 * et))
  rw [hder.deriv]
  field_simp
  ring

end LiquidFilmUnderAnImmersionHood
